import Mathlib

/-!
# Centroid shift of the transition arrays 4p⁶4dᴺ → 4p⁵4dᴺ⁺¹

An electric-dipole array aⁿbᵐ → aⁿ⁻¹bᵐ⁺¹ joins configurations whose subshells a, b have orbital angular momenta l, l′. Radial integrals are fixed and configuration mixing is neglected. The strength-weighted mean transition energy exceeds the difference of configuration averages by δ = Δ[(n − 1)/(4l + 1) − m/(4l′ + 1)], where Δ is the ¹P offset from the average of the configuration with one hole in a and one electron in b. For 4p → 4d, Δ = −F²/5 + 19G¹/15 − 3G³/70. These formulas are taken as given.

The occupations n, m are nna, mmb; epsA, epsB are the mean one-electron energies in a, b; Vaa, Vbb, Vab are the mean pair energies (direct minus exchange) within a, within b and between them. sF2, sG1, sG3 are the 4p–4d Slater integrals F² (direct), G¹ and G³ (exchange), whose superscripts are ranks.
-/

open Real

namespace CentroidShiftOfTheTransitionArrays

/-- With the configuration average written, apart from the core energy, as the sum of mean one-electron and pair energies, moving one electron from a to b changes it by epsB − epsA + (n − 1)(Vab − Vaa) + m(Vbb − Vab), for positive n and m. -/
theorem difference_of_configuration_averages (nna mmb epsA epsB Vaa Vbb Vab : ℝ) (hnna : 0 < nna) (hmmb : 0 < mmb) :
    (nna - 1) * epsA + (mmb + 1) * epsB + (nna - 1) * (nna - 2) / 2 * Vaa + (mmb + 1) * mmb / 2 * Vbb + (nna - 1) * (mmb + 1) * Vab - (nna * epsA + mmb * epsB + nna * (nna - 1) / 2 * Vaa + mmb * (mmb - 1) / 2 * Vbb + nna * mmb * Vab) = epsB - epsA + (nna - 1) * (Vab - Vaa) + mmb * (Vbb - Vab) := by
  ring

/-- For the Tb²⁵⁺ array 4p⁶4d⁴ → 4p⁵4d⁵, with n = 6 and m = 4, the shift formula [(6 − 1)/5 − 4/9]Δ equals −F²/9 + 19G¹/27 − G³/42. -/
theorem shift_for_4d4_in_slater_integrals (sF2 sG1 sG3 : ℝ) (hsF2 : 0 < sF2) (hsG1 : 0 < sG1) (hsG3 : 0 < sG3) :
    ((6 - 1) / 5 - 4 / 9) * ((-sF2) / 5 + 19 * sG1 / 15 - 3 * sG3 / 70) = (-sF2) / 9 + 19 * sG1 / 27 - sG3 / 42 := by
  ring

end CentroidShiftOfTheTransitionArrays
